import Mathlib

/-!
# Group index of a model glass with one resonance

A homogeneous, lossless model glass has one resonance, of strength b > 0, at wavelength y1. At vacuum wavelength y > y1, its phase index ns obeys ns² = 1 + b·y²/(y² − y1²). The group index gs = ns − y·d(ns)/dy determines the delay of a narrow-band pulse; differentiation gives gs = ns + b·y²·y1²/(ns·(y² − y1²)²), which is taken as a premise. The ratio y²/(y² − y1²) is called us; in the polynomial identity, w plays its role.

Small parameter changes shift the group index to first order by δgs = Ps·δb/b + Qs·(δy1/y1 − δy/y). The expressions for the two coefficients are also premises:

Ps = b·us·(2·us − 1 + b·us²)/(2·ns³),
Qs = b·us·(us − 1)·(4·us − 1 + 3·b·us²)/ns³.

At fixed y, keeping ns constant requires δb/b = −2·(us − 1)·δy1/y1 to first order.
-/

open Real

namespace GroupIndexOfAModelGlass

/-- The group index exceeds or differs from the phase index by exactly (ns² − 1)·(us − 1)/ns: gs = ns + (ns² − 1)·(us − 1)/ns. -/
theorem group_index_in_terms_of_phase_index (y y1 b ns gs us : ℝ) (hy : 0 < y) (hy1 : 0 < y1) (hb : 0 < b) (hne : y ^ 2 - y1 ^ 2 ≠ 0)
    (hne1 : ns * (y ^ 2 - y1 ^ 2) ^ 2 ≠ 0) (hne2 : ns ≠ 0)
    (ens : ns = √(1 + b * y ^ 2 / (y ^ 2 - y1 ^ 2)))
    (egs : gs = ns + b * y ^ 2 * y1 ^ 2 / (ns * (y ^ 2 - y1 ^ 2) ^ 2))
    (eus : us = y ^ 2 / (y ^ 2 - y1 ^ 2)) :
    gs = ns + (ns ^ 2 - 1) * (us - 1) / ns := by
  subst eus egs ens
  grind

/-- Expressed through the resonance strength b and the ratio us alone, the group index is (1 + b·us²)/√(1 + b·us). -/
theorem group_index_in_terms_of_strength_and_wavelength_ratio (y y1 b ns gs us : ℝ) (hy : 0 < y) (hy1 : 0 < y1) (hb : 0 < b) (hne : y ^ 2 - y1 ^ 2 ≠ 0)
    (hne1 : ns * (y ^ 2 - y1 ^ 2) ^ 2 ≠ 0) (hne2 : √(1 + b * us) ≠ 0)
    (ens : ns = √(1 + b * y ^ 2 / (y ^ 2 - y1 ^ 2)))
    (egs : gs = ns + b * y ^ 2 * y1 ^ 2 / (ns * (y ^ 2 - y1 ^ 2) ^ 2))
    (eus : us = y ^ 2 / (y ^ 2 - y1 ^ 2)) :
    gs = (1 + b * us ^ 2) / √(1 + b * us) := by
  subst eus egs ens
  grind

/-- The combination Qs − 2·(us − 1)·Ps, which is the coefficient of δy1/y1 in the first-order change of the group index at fixed wavelength and phase index, equals 2·us·(us − 1)·(ns² − 1)/ns. -/
theorem group_index_coefficient_at_fixed_phase_index (y y1 b ns us Ps Qs : ℝ) (hy : 0 < y) (hy1 : 0 < y1) (hb : 0 < b)
    (hne : y ^ 2 - y1 ^ 2 ≠ 0) (hne1 : 2 * ns ^ 3 ≠ 0) (hne2 : ns ^ 3 ≠ 0) (hne3 : ns ≠ 0)
    (ens : ns = √(1 + b * y ^ 2 / (y ^ 2 - y1 ^ 2))) (eus : us = y ^ 2 / (y ^ 2 - y1 ^ 2))
    (ePs : Ps = b * us * (2 * us - 1 + b * us ^ 2) / (2 * ns ^ 3))
    (eQs : Qs = b * us * (us - 1) * (4 * us - 1 + 3 * b * us ^ 2) / ns ^ 3) :
    Qs - 2 * (us - 1) * Ps = (ns ^ 2 - 1) * 2 * us * (us - 1) / ns := by
  subst eQs ePs eus ens
  grind

/-- With w standing for us, the factor 4·w − 1 + 3·b·w² of Qs equals three times the factor 2·w − 1 + b·w² of Ps, minus 2·(w − 1). -/
theorem relation_between_polynomial_factors_of_coefficients (w b : ℝ) (hw : 0 < w) (hb : 0 < b) :
    4 * w - 1 + 3 * b * w ^ 2 = 3 * (2 * w - 1 + b * w ^ 2) - 2 * (w - 1) := by
  ring

end GroupIndexOfAModelGlass
